import Mathlib

/-!
# Polymer enrichment at the surface of a drying film

A polymer film on an impermeable substrate loses solvent at its free surface, and polymer does not evaporate. z is the height above the substrate, t the time, H0 the initial thickness and v the constant solvent volume evaporated per unit area and time, so the thickness is h = H0 − v·t. The scaled height is ζ = z/h.

The first theorem uses a sample polymer fraction (1 + t·ζ²)/h, in scaled units, to carry out the change from z to ζ.

In the second, the diffusivity varies as the polymer fraction to the power −n. The fraction divided by its depth average is expanded in the Peclet number Pe = v·h/D̄, with D̄ the diffusivity at the average fraction, for a profile that depends on time through Pe alone. The coefficient of Pe² is g₂(ζ) = (1 + 2n)ζ⁴/12 − nζ²/6 − (1 + 2n)/60 + n/18.
-/

open Real

namespace PolymerEnrichmentAtTheSurfaceOf

/-- For the sample polymer fraction (1 + t·ζ²)/h in a film of shrinking thickness h, the time derivative at fixed height z is (ζ² + (v/h)(1 + 3t·ζ²))/h. -/
theorem time_deriv_of_sample_profile_at_fixed_height (z t v H0 : ℝ) (hz : 0 < z) (ht : 0 < t) (hv : 0 < v) (hH0 : 0 < H0)
    (hne : H0 - v * t ≠ 0) :
    deriv (fun t ↦ (1 + t * (z / (H0 - v * t)) ^ 2) / (H0 - v * t)) t = ((z / (H0 - v * t)) ^ 2 + v / (H0 - v * t) * (1 + 3 * t * (z / (H0 - v * t)) ^ 2)) / (H0 - v * t) := by
  have hder : HasDerivAt (fun t ↦ (1 + t * (z / (H0 - v * t)) ^ 2) / (H0 - v * t)) _ t :=
    (((hasDerivAt_id' _).fun_mul (((hasDerivAt_const _ z).fun_div (((hasDerivAt_id' _).const_mul v).const_sub H0) hne).fun_pow 2)).const_add 1).fun_div (((hasDerivAt_id' _).const_mul v).const_sub H0) hne
  rw [hder.deriv]
  grind

/-- At the free surface, ζ = 1, the second-order coefficient g₂ equals (3 + n)/45. -/
theorem second_order_profile_coefficient_at_surface (n : ℝ) (hn : 0 < n) :
    (1 + 2 * n) * 1 ^ 4 / 12 - n * 1 ^ 2 / 6 - (1 + 2 * n) / 60 + n / 18 = (3 + n) / 45 := by
  ring

end PolymerEnrichmentAtTheSurfaceOf
